import Mathlib

/-!
# Electrostatic field gain of a small sphere, alone and above a dielectric

A sphere of radius ra and relative permittivity ep is small enough for electrostatics. First it sits in a uniform host of relative permittivity em, in an applied field E0. Potentials are taken on the axis through its centre along the field, r is the distance from the centre, and gs = (ep − em)/(ep + 2em); for em = 1 this is g1. For a dipole on the axis at distance r, z is the axial position measured from the centre, away from the dipole.

Next, a point charge sits in air at height H above a half-space of relative permittivity es. Here z is the height above the surface, rho the lateral distance from the charge, and the factor charge/(4πε₀) is omitted.

Finally, the sphere's centre is at height H and the applied field is perpendicular to the surface. Sphere and image are treated as point dipoles, with kap = (es − 1)/(es + 1) · ra³/(4H³).
-/

open Real

namespace ElectrostaticFieldGainOfASmall

/-- The potentials inside and outside the sphere agree at its surface on the axis. -/
theorem sphere_potential_continuous (ep em ra E0 : ℝ) (hep : 0 < ep) (hem : 0 < em) (hra : 0 < ra) (hE0 : 0 < E0) :
    (-(1 - (ep - em) / (ep + 2 * em))) * E0 * ra = (-E0) * ra + (ep - em) / (ep + 2 * em) * ra ^ 3 * E0 / ra ^ 2 := by
  field_simp
  ring

/-- Permittivity times the radial derivative of the potential has the same value on both sides of the sphere's surface, on the axis. -/
theorem sphere_normal_displacement_continuous (ep em ra E0 : ℝ) (hep : 0 < ep) (hem : 0 < em) (hra : 0 < ra) (hE0 : 0 < E0) :
    ep * deriv (fun r ↦ (-(1 - (ep - em) / (ep + 2 * em))) * E0 * r) ra = em * deriv (fun r ↦ (-E0) * r + (ep - em) / (ep + 2 * em) * ra ^ 3 * E0 / r ^ 2) ra := by
  have hder1 : HasDerivAt (fun r ↦ (-(1 - (ep - em) / (ep + 2 * em))) * E0 * r) _ ra :=
    (hasDerivAt_id' _).const_mul ((-(1 - (ep - em) / (ep + 2 * em))) * E0)
  have hder2 : HasDerivAt (fun r ↦ (-E0) * r + (ep - em) / (ep + 2 * em) * ra ^ 3 * E0 / r ^ 2) _ ra :=
    ((hasDerivAt_id' _).const_mul (-E0)).fun_add ((hasDerivAt_const _ ((ep - em) / (ep + 2 * em) * ra ^ 3 * E0)).fun_div ((hasDerivAt_id' _).fun_pow 2) (by positivity))
  rw [hder1.deriv, hder2.deriv]
  field_simp
  ring

/-- On the axis outside the sphere, the field obtained from the potential is the applied field times 1 + 2 gs ra³/r³. -/
theorem axial_field_outside_sphere (ep em ra E0 r gs : ℝ) (hep : 0 < ep) (hem : 0 < em) (hra : 0 < ra) (hE0 : 0 < E0)
    (hr : 0 < r) (egs : gs = (ep - em) / (ep + 2 * em)) :
    -deriv (fun r ↦ (-E0) * r + (ep - em) / (ep + 2 * em) * ra ^ 3 * E0 / r ^ 2) r = E0 * (1 + 2 * gs * ra ^ 3 / r ^ 3) := by
  subst egs
  have hder : HasDerivAt (fun r ↦ (-E0) * r + (ep - em) / (ep + 2 * em) * ra ^ 3 * E0 / r ^ 2) _ r :=
    ((hasDerivAt_id' _).const_mul (-E0)).fun_add ((hasDerivAt_const _ ((ep - em) / (ep + 2 * em) * ra ^ 3 * E0)).fun_div ((hasDerivAt_id' _).fun_pow 2) (by positivity))
  rw [hder.deriv]
  field_simp
  ring

/-- The field gain on the axis at the sphere's surface, 1 + 2 gs, equals 3 ep/(ep + 2 em). -/
theorem surface_gain_eq_permittivity_ratio (ep em gs : ℝ) (hep : 0 < ep) (hem : 0 < em) (egs : gs = (ep - em) / (ep + 2 * em)) :
    1 + 2 * gs = 3 * ep / (ep + 2 * em) := by
  subst egs
  field_simp
  ring

/-- A dipole on the axis, pointing along it, induces a moment in the sphere. The sum of the two moments, divided by the original dipole, equals the factor by which the sphere raises an applied field at the dipole's position. -/
theorem emission_gain_eq_local_field_gain (ep em ra E0 r gs : ℝ) (hep : 0 < ep) (hem : 0 < em) (hra : 0 < ra) (hE0 : 0 < E0)
    (hr : 0 < r) (hne : (0 + r) ^ 2 ≠ 0) (egs : gs = (ep - em) / (ep + 2 * em)) :
    1 + gs * ra ^ 3 * (-deriv (fun z ↦ 1 / (z + r) ^ 2) 0) = (-deriv (fun r ↦ (-E0) * r + (ep - em) / (ep + 2 * em) * ra ^ 3 * E0 / r ^ 2) r) / E0 := by
  subst egs
  have hder1 : HasDerivAt (fun z ↦ 1 / (z + r) ^ 2) _ 0 :=
    (hasDerivAt_const _ 1).fun_div (((hasDerivAt_id' _).add_const r).fun_pow 2) (by positivity)
  have hder2 : HasDerivAt (fun r ↦ (-E0) * r + (ep - em) / (ep + 2 * em) * ra ^ 3 * E0 / r ^ 2) _ r :=
    ((hasDerivAt_id' _).const_mul (-E0)).fun_add ((hasDerivAt_const _ ((ep - em) / (ep + 2 * em) * ra ^ 3 * E0)).fun_div ((hasDerivAt_id' _).fun_pow 2) (by positivity))
  rw [hder1.deriv, hder2.deriv]
  field_simp
  ring

/-- For a point charge above the half-space, the image-charge potentials in air and in the dielectric agree at the surface. -/
theorem image_charge_potential_continuous (es H rho : ℝ) (hes : 0 < es) (hH : 0 < H) (hrho : 0 < rho)
    (hne : √(rho ^ 2 + (0 - H) ^ 2) ≠ 0) (hne1 : √(rho ^ 2 + (0 + H) ^ 2) ≠ 0) :
    1 / √(rho ^ 2 + (0 - H) ^ 2) - (es - 1) / (es + 1) / √(rho ^ 2 + (0 + H) ^ 2) = 2 / (es + 1) / √(rho ^ 2 + (0 - H) ^ 2) := by
  field_simp
  ring

/-- For the same image-charge potentials, the derivative along the surface normal on the air side equals es times the one on the dielectric side. -/
theorem image_charge_normal_displacement_continuous (es H rho : ℝ) (hes : 0 < es) (hH : 0 < H) (hrho : 0 < rho)
    (hne : √(rho ^ 2 + (0 - H) ^ 2) ≠ 0) (hne1 : √(rho ^ 2 + (0 + H) ^ 2) ≠ 0) :
    deriv (fun z ↦ 1 / √(rho ^ 2 + (z - H) ^ 2) - (es - 1) / (es + 1) / √(rho ^ 2 + (z + H) ^ 2)) 0 = es * deriv (fun z ↦ 2 / (es + 1) / √(rho ^ 2 + (z - H) ^ 2)) 0 := by
  have hder1 : HasDerivAt (fun z ↦ 1 / √(rho ^ 2 + (z - H) ^ 2) - (es - 1) / (es + 1) / √(rho ^ 2 + (z + H) ^ 2)) _ 0 :=
    ((hasDerivAt_const _ 1).fun_div (((((hasDerivAt_id' _).sub_const H).fun_pow 2).const_add (rho ^ 2)).sqrt (by positivity)) (by positivity)).fun_sub ((hasDerivAt_const _ ((es - 1) / (es + 1))).fun_div (((((hasDerivAt_id' _).add_const H).fun_pow 2).const_add (rho ^ 2)).sqrt (by positivity)) (by positivity))
  have hder2 : HasDerivAt (fun z ↦ 2 / (es + 1) / √(rho ^ 2 + (z - H) ^ 2)) _ 0 :=
    (hasDerivAt_const _ (2 / (es + 1))).fun_div (((((hasDerivAt_id' _).sub_const H).fun_pow 2).const_add (rho ^ 2)).sqrt (by positivity)) (by positivity)
  rw [hder1.deriv, hder2.deriv]
  field_simp
  ring

/-- For a sphere in air above the half-space, in a field perpendicular to the surface, the denominator of the dipole response is zero when the sphere's permittivity is −(2 + kap)/(1 − kap). -/
theorem sphere_above_surface_resonance_condition (kap : ℝ) (hkap : 0 < kap) (hne : (-(2 + kap)) / (1 - kap) + 2 ≠ 0) (hne1 : 1 - kap ≠ 0) :
    1 - kap * (((-(2 + kap)) / (1 - kap) - 1) / ((-(2 + kap)) / (1 - kap) + 2)) = 0 := by
  grind

/-- When the half-space has permittivity 1, the formula for the field gain on the axis beneath the sphere reduces to that of a sphere alone in air. -/
theorem gain_below_sphere_reduces_to_free_sphere (ep ra r H g1 : ℝ) (hep : 0 < ep) (hra : 0 < ra) (hr : 0 < r) (hH : 0 < H)
    (hne : 1 - (1 - 1) / (1 + 1) * ((ep - 1) / (ep + 2)) * ra ^ 3 / (4 * H ^ 3) ≠ 0)
    (eg1 : g1 = (ep - 1) / (ep + 2)) :
    1 + 4 * 1 / (1 + 1) * ((ep - 1) / (ep + 2)) / (1 - (1 - 1) / (1 + 1) * ((ep - 1) / (ep + 2)) * ra ^ 3 / (4 * H ^ 3)) * (ra / r) ^ 3 = 1 + 2 * g1 * (ra / r) ^ 3 := by
  subst eg1
  ring

end ElectrostaticFieldGainOfASmall
